import Mathlib

/-!
# Width variance of a spacer with an incompletely copied outer edge

A spacer on a mandrel sidewall has an inner and an outer edge, whose displacements from their mean lines are counted positive away from the mandrel. The width variance is the variance of outer minus inner displacement at the same position along the line. The inner edge has variance V and autocovariance V·exp(−|t|/X) at separation t, with correlation length X. The outer edge is the inner edge averaged with the kernel exp(−|s|/L)/(2L) over the shift s, without added noise. This multiplies a component of angular wavenumber k by 1/(1 + k²L²), where L is the copying length. The inverse lengths are p = 1/X and q = 1/L, and a = L/X is the length ratio. The integrals behind the expressions are taken as evaluated.
-/

open Real

namespace WidthVarianceOfASpacerWith

/-- For p² ≠ q², the width variance obtained from the partial fractions of the width spectrum simplifies to V·p(q + 2p)/(2(p + q)²). -/
theorem spectral_width_variance_simplified (V p q : ℝ) (hV : 0 < V) (hp : 0 < p) (hq : 0 < q) (hne : (q ^ 2 - p ^ 2) ^ 2 ≠ 0)
    (hne1 : 2 * (q ^ 2 - p ^ 2) ≠ 0) :
    V * p * ((p ^ 3 + q * (q ^ 2 - 2 * p ^ 2)) / (q ^ 2 - p ^ 2) ^ 2 - q / (2 * (q ^ 2 - p ^ 2))) = V * p * (q + 2 * p) / (2 * (p + q) ^ 2) := by
  grind

/-- The ratio of width variance to inner-edge variance, written with the inverse lengths 1/X and 1/L, equals L(X + 2L)/(2(X + L)²). -/
theorem width_variance_ratio_in_lengths (X L : ℝ) (hX : 0 < X) (hL : 0 < L) :
    1 / X * (1 / L + 2 / X) / (2 * (1 / X + 1 / L) ^ 2) = L * (X + 2 * L) / (2 * (X + L) ^ 2) := by
  field_simp
  ring

/-- In units of V, take the mean squared increment of the inner edge averaged over the kernel, and subtract half its average over the kernel's autocorrelation. The difference of these two evaluated terms is L(X + 2L)/(2(X + L)²). -/
theorem width_variance_ratio_from_increment_averages (X L : ℝ) (hX : 0 < X) (hL : 0 < L) :
    2 * L / (X + L) - L * (3 * X + 2 * L) / (2 * (X + L) ^ 2) = L * (X + 2 * L) / (2 * (X + L) ^ 2) := by
  field_simp
  ring

/-- As a function of a = L/X, the ratio of width variance to inner-edge variance equals a/2 times the factor 1 − (a/(1 + a))². -/
theorem width_variance_ratio_in_length_ratio (a : ℝ) (ha : 0 < a) :
    a * (1 + 2 * a) / (2 * (1 + a) ^ 2) = a / 2 * (1 - (a / (1 + a)) ^ 2) := by
  field_simp
  ring

/-- In units of V, the inner-edge variance minus the outer-edge variance minus the width variance equals XL/(X + L)². -/
theorem edge_variance_loss_minus_width_variance (X L : ℝ) (hX : 0 < X) (hL : 0 < L) :
    1 - X * (2 * X + L) / (2 * (X + L) ^ 2) - L * (X + 2 * L) / (2 * (X + L) ^ 2) = X * L / (X + L) ^ 2 := by
  field_simp
  ring

end WidthVarianceOfASpacerWith
